import Mathlib

/-!
# Two algebraic steps for the error of Matthiessen's rule in a two-dimensional electron gas

A degenerate two-dimensional electron gas occupies one isotropic parabolic subband. Two elastic, isotropic scattering mechanisms act on it, and their rates add at each energy E. Matthiessen's rule estimates the mobility from the mobilities that each mechanism would give alone.

At a given energy, a1 and a2 are the relaxation times of mechanisms 1 and 2. The weight P = ⟨a2⟩/(⟨a1⟩ + ⟨a2⟩) does not depend on energy; ⟨ ⟩ is the normalised average over energy with weight E(−∂f/∂E), where f is the Fermi function.

At the Fermi energy, pp is the share of mechanism 1 in the total scattering rate, and ra and rb are the logarithmic slopes d ln a1/d ln E and d ln a2/d ln E. The mean of these slopes with weights pp and 1 − pp is rm, and the mean of their squares with the same weights is rq.
-/

open Real

namespace TwoAlgebraicStepsForTheError

/-- The relaxation times of the two mechanisms, weighted with P² and (1 − P)² and added, minus the relaxation time of both mechanisms together, equal the square of P·a1 − (1 − P)·a2 divided by a1 + a2. -/
theorem weighted_times_minus_combined_time_eq_square_over_sum (a1 a2 P : ℝ) (ha1 : 0 < a1) (ha2 : 0 < a2) :
    P ^ 2 * a1 + (1 - P) ^ 2 * a2 - a1 * a2 / (a1 + a2) = (P * a1 - (1 - P) * a2) ^ 2 / (a1 + a2) := by
  field_simp
  ring

/-- The variance of the two logarithmic slopes, weighted by the shares of the mechanisms in the scattering rate, equals the product of the two shares times the squared difference of the slopes. -/
theorem variance_of_slopes_eq_shares_mul_sq_difference (pp ra rb rm rq : ℝ) (hpp : 0 < pp) (erm : rm = pp * ra + (1 - pp) * rb)
    (erq : rq = pp * ra ^ 2 + (1 - pp) * rb ^ 2) :
    rq - rm ^ 2 = pp * (1 - pp) * (ra - rb) ^ 2 := by
  subst erq erm
  ring

end TwoAlgebraicStepsForTheError
